import Mathlib

/-!
# Gas flow in a drag stage with wall slip: correct and faulty backflow profiles

A drag stage pulls an isothermal ideal gas along a groove of depth H between a stator (y=0) and a rotor (y=H) moving at speed U. The velocity u obeys eta·u″ = G, with viscosity eta, pressure gradient G = dp/dx along the groove, and primes for y-derivatives. Both walls impose first-order slip, with the mean free path lam as slip length: u(0) = lam·u′(0) and u(H)−U = −lam·u′(H).

The velocity splits into a drag part U(y+lam)/(H+2·lam) and a pressure-driven backflow, whose correct form is uP = −G/(2·eta)·[y(H−y)+lam·H]. A faulty backflow, G/(2·eta)·[y²−H²(y+lam)/(H+lam)], omits slip at the rotor. Its flow is FW = (1+4k)/(1+k) times the no-slip backflow, so it gives zero net flow at G = 6·eta·U/(H²·FW). Here k = lam/H is the Knudsen number, p the pressure, and q0 = 6·lam·p/H the slip pressure, constant along the groove. All parameters are positive.
-/

open Real

namespace GasFlowInADragStage

/-- At the stator, the drag velocity equals lam times its gradient across the gap, as the slip condition requires. -/
theorem drag_profile_satisfies_stator_slip (H lam U : ℝ) (hH : 0 < H) (hlam : 0 < lam) (hU : 0 < U) :
    U * (0 + lam) / (H + 2 * lam) = lam * deriv (fun y ↦ U * (y + lam) / (H + 2 * lam)) 0 := by
  have hder : HasDerivAt (fun y ↦ U * (y + lam) / (H + 2 * lam)) _ 0 :=
    (((hasDerivAt_id' _).add_const lam).const_mul U).div_const (H + 2 * lam)
  rw [hder.deriv]
  ring

/-- At the rotor, the drag velocity minus the rotor speed equals −lam times its gradient across the gap, as the slip condition requires. -/
theorem drag_profile_satisfies_rotor_slip (H lam U : ℝ) (hH : 0 < H) (hlam : 0 < lam) (hU : 0 < U) :
    U * (H + lam) / (H + 2 * lam) - U = (-lam) * deriv (fun y ↦ U * (y + lam) / (H + 2 * lam)) H := by
  have hder : HasDerivAt (fun y ↦ U * (y + lam) / (H + 2 * lam)) _ H :=
    (((hasDerivAt_id' _).add_const lam).const_mul U).div_const (H + 2 * lam)
  rw [hder.deriv]
  field_simp
  ring

/-- At the rotor, the drag velocity falls short of the rotor speed by U·lam/(H+2·lam). -/
theorem drag_profile_lag_behind_rotor (H lam U : ℝ) (hH : 0 < H) (hlam : 0 < lam) (hU : 0 < U) :
    U - U * (H + lam) / (H + 2 * lam) = U * lam / (H + 2 * lam) := by
  field_simp
  ring

/-- With the Knudsen number written as q0/(6p), the faulty flow factor (1+4k)/(1+k) equals 1 + (q0/2)/(p+q0/6). -/
theorem faulty_flow_factor_in_terms_of_pressure (p q0 : ℝ) (hp : 0 < p) (hq0 : 0 < q0) :
    (1 + 4 * (q0 / (6 * p))) / (1 + q0 / (6 * p)) = 1 + q0 / 2 / (p + q0 / 6) := by
  field_simp
  ring

/-- The derivative of p + (q0/2)·ln(p+q0/6) with respect to the pressure p is the faulty flow factor at Knudsen number q0/(6p). -/
theorem faulty_flow_factor_antiderivative (p q0 : ℝ) (hp : 0 < p) (hq0 : 0 < q0) :
    deriv (fun p ↦ p + q0 / 2 * log (p + q0 / 6)) p = (1 + 4 * (q0 / (6 * p))) / (1 + q0 / (6 * p)) := by
  have hder : HasDerivAt (fun p ↦ p + q0 / 2 * log (p + q0 / 6)) _ p :=
    (hasDerivAt_id' _).fun_add ((((hasDerivAt_id' _).add_const (q0 / 6)).log (by positivity)).const_mul (q0 / 2))
  rw [hder.deriv]
  field_simp
  ring

/-- At the stator, the faulty backflow has the velocity −G/(2·eta)·lam·H²/(H+lam). -/
theorem faulty_backflow_at_stator (H lam G eta : ℝ) (hH : 0 < H) (hlam : 0 < lam) (hG : 0 < G) (heta : 0 < eta) :
    G / (2 * eta) * (0 ^ 2 - H ^ 2 * (0 + lam) / (H + lam)) = (-G) / (2 * eta) * lam * H ^ 2 / (H + lam) := by
  ring

/-- The faulty backflow is zero at the rotor: adding its value there to U leaves U unchanged. -/
theorem faulty_backflow_vanishes_at_rotor (H lam G eta U : ℝ) (hH : 0 < H) (hlam : 0 < lam) (hG : 0 < G) (heta : 0 < eta)
    (hU : 0 < U) :
    G / (2 * eta) * (H ^ 2 - H ^ 2 * (H + lam) / (H + lam)) + U = U := by
  field_simp
  ring

/-- At the faulty zero-flow gradient G = 6·eta·U/(H²·FW), and with lam = k·H, the faulty backflow has the velocity −3Uk/(1+4k) at the stator. -/
theorem faulty_backflow_at_stator_for_zero_net_flow (H eta U k FW : ℝ) (hH : 0 < H) (heta : 0 < eta) (hU : 0 < U) (hk : 0 < k)
    (eFW : FW = (1 + 4 * k) / (1 + k)) :
    6 * eta * U / (H ^ 2 * FW) / (2 * eta) * (0 ^ 2 - H ^ 2 * (0 + k * H) / (H + k * H)) = (-3) * U * k / (1 + 4 * k) := by
  subst eFW
  field_simp
  ring

/-- The expression G·lam·H/(2·eta)·(H+2·lam)/(H+lam), the residual that the faulty backflow leaves in the rotor slip condition, equals 3Uk(1+2k)/(1+4k) for G = 6·eta·U/(H²·FW) and lam = k·H. -/
theorem faulty_rotor_slip_residual_for_zero_net_flow (H eta U k FW : ℝ) (hH : 0 < H) (heta : 0 < eta) (hU : 0 < U) (hk : 0 < k)
    (eFW : FW = (1 + 4 * k) / (1 + k)) :
    6 * eta * U / (H ^ 2 * FW) * (k * H) * H / (2 * eta) * (H + 2 * (k * H)) / (H + k * H) = 3 * U * k * (1 + 2 * k) / (1 + 4 * k) := by
  subst eFW
  field_simp
  ring

/-- At the stator, the correct backflow velocity equals lam times its gradient across the gap. -/
theorem correct_backflow_satisfies_stator_slip (H lam G eta : ℝ) (hH : 0 < H) (hlam : 0 < lam) (hG : 0 < G) (heta : 0 < eta) :
    (-G) / (2 * eta) * (0 * (H - 0) + lam * H) = lam * deriv (fun y ↦ (-G) / (2 * eta) * (y * (H - y) + lam * H)) 0 := by
  have hder : HasDerivAt (fun y ↦ (-G) / (2 * eta) * (y * (H - y) + lam * H)) _ 0 :=
    (((hasDerivAt_id' _).fun_mul ((hasDerivAt_id' _).const_sub H)).add_const (lam * H)).const_mul ((-G) / (2 * eta))
  rw [hder.deriv]
  ring

/-- At the rotor, the correct backflow velocity equals −lam times its gradient across the gap. -/
theorem correct_backflow_satisfies_rotor_slip (H lam G eta : ℝ) (hH : 0 < H) (hlam : 0 < lam) (hG : 0 < G) (heta : 0 < eta) :
    (-G) / (2 * eta) * (H * (H - H) + lam * H) = (-lam) * deriv (fun y ↦ (-G) / (2 * eta) * (y * (H - y) + lam * H)) H := by
  have hder : HasDerivAt (fun y ↦ (-G) / (2 * eta) * (y * (H - y) + lam * H)) _ H :=
    (((hasDerivAt_id' _).fun_mul ((hasDerivAt_id' _).const_sub H)).add_const (lam * H)).const_mul ((-G) / (2 * eta))
  rw [hder.deriv]
  ring

/-- The correct backflow has the same velocity at H−y as at y, so it is symmetric about the midplane of the gap. -/
theorem correct_backflow_symmetric_about_midplane (y H lam G eta uP : ℝ) (hy : 0 < y) (hH : 0 < H) (hlam : 0 < lam) (hG : 0 < G)
    (heta : 0 < eta) (euP : uP = (-G) / (2 * eta) * (y * (H - y) + lam * H)) :
    (-G) / (2 * eta) * ((H - y) * (H - (H - y)) + lam * H) = uP := by
  subst euP
  ring

end GasFlowInADragStage
